import Mathlib

/-!
# Field-enhanced generation by trap-assisted tunnelling in a junction

A zero-range trap in a depletion region emits electrons and holes in turn, without capture. Phonons lift a carrier to an energy ε short of its band edge, and it tunnels through the triangular barrier of a uniform field F (WKB, parabolic band, tunnelling mass m). With thermal energy kT and elementary charge q, define x = ε/kT and f = F/F₀, where F₀ = √(24m(kT)³)/(qħ). Tunnelling multiplies thermal emission by 1 + G, where G integrates exp φ(x), with φ(x) = x − 2(√x)³/(3√3 f), from 0 to the trap depth over kT. When the peak lies well inside this range, Laplace's method gives G ≈ 2√(3π) f exp(f²). The symbols en and ep are the electron emission rate of an occupied trap and the hole emission rate of an empty one. The steady-state electron occupancy is p = ep/(en + ep).
-/

open Real

namespace FieldEnhancedGenerationByTrapAssisted

/-- For positive x and f, the derivative of the exponent φ(x) = x − 2(√x)³/(3√3 f) with respect to the reduced energy x is 1 − √x/(√3 f). -/
theorem tunnelling_exponent_derivative (x f : ℝ) (hx : 0 < x) (hf : 0 < f) :
    deriv (fun x ↦ x - 2 * (√x) ^ 3 / (3 * √3 * f)) x = 1 - √x / (√3 * f) := by
  have hder : HasDerivAt (fun x ↦ x - 2 * (√x) ^ 3 / (3 * √3 * f)) _ x :=
    (hasDerivAt_id' _).fun_sub (((((hasDerivAt_id' _).sqrt (by positivity)).fun_pow 3).const_mul 2).div_const (3 * √3 * f))
  rw [hder.deriv]
  field_simp
  ring

/-- For positive emission rates and occupancy p = ep/(en + ep), the rate ep(1 − p) at which hole emission refills the trap equals en·ep/(en + ep). -/
theorem hole_emission_rate_at_steady_occupancy (en ep : ℝ) (hen : 0 < en) (hep : 0 < ep) :
    ep * (1 - ep / (en + ep)) = en * ep / (en + ep) := by
  field_simp
  ring

/-- For positive emission rates, the pair generation rate en·ep/(en + ep) is the reciprocal of the sum of the mean waiting times 1/en and 1/ep. -/
theorem generation_rate_eq_inverse_sum_of_waiting_times (en ep : ℝ) (hen : 0 < en) (hep : 0 < ep) :
    en * ep / (en + ep) = 1 / (1 / en + 1 / ep) := by
  field_simp
  ring

/-- For a positive reduced field f, the closed form G = 2√(3π) f exp(f²) has the logarithmic sensitivity f · d(ln G)/df = 1 + 2f². -/
theorem closed_form_enhancement_logarithmic_field_sensitivity (f : ℝ) (hf : 0 < f) :
    f * deriv (fun f ↦ log (2 * √(3 * π) * f * exp (f ^ 2))) f = 1 + 2 * f ^ 2 := by
  have hder : HasDerivAt (fun f ↦ log (2 * √(3 * π) * f * exp (f ^ 2))) _ f :=
    (((hasDerivAt_id' _).const_mul (2 * √(3 * π))).fun_mul ((hasDerivAt_id' _).fun_pow 2).exp).log (by positivity)
  rw [hder.deriv]
  field_simp
  ring

end FieldEnhancedGenerationByTrapAssisted
